import Mathlib

/-!
# Stationary Fermi level of an uncompensated n-type semiconductor

An n-type semiconductor has one parabolic conduction band in d dimensions and identical, non-interacting donors, without acceptors or holes. Each donor is empty or holds one electron in one of gs states. The conduction electrons obey Boltzmann statistics, and charge neutrality fixes the Fermi level.

The symbols are s = d/2, the thermal energy x = k_B·T, the Fermi level us measured from the band edge, the probability ws that a donor is occupied, and the ionized donor fraction fs. In the theorem on the two forms, es is the donor binding energy divided by k_B·T; in the theorem on the derivative, es is the binding energy itself.

The Fermi level is stationary in temperature where G = s·x − us − ws·(us + es) vanishes, with es as the binding energy.
-/

open Real

namespace StationaryFermiLevelOfAnUncompensated

/-- Two expressions for the stationary Fermi level divided by k_B·T, (s − (1 − fs)·es)/(2 − fs) and s − (es + s)·(1 − fs)/(2 − fs), agree once both are multiplied by (2 − fs)². -/
theorem stationary_fermi_level_forms_agree (s es fs : ℝ) (hs : 0 < s) (hes : 0 < es) (hfs : 0 < fs) :
    (s - (1 - fs) * es) * (2 - fs) = (s * (2 - fs) - (es + s) * (1 - fs)) * (2 - fs) := by
  ring

/-- At fixed Fermi level us, the derivative of G with respect to the thermal energy x is s + ws·(1 − ws)·(us + es)²/x². The donor occupation in G varies with x. -/
theorem deriv_stationarity_function_at_fixed_fermi_level (x s gs es us ws : ℝ) (hx : 0 < x) (hs : 0 < s) (hgs : 0 < gs) (hes : 0 < es)
    (ews : ws = gs * exp ((us + es) / x) / (1 + gs * exp ((us + es) / x))) :
    deriv (fun x ↦ s * x - us - gs * exp ((us + es) / x) / (1 + gs * exp ((us + es) / x)) * (us + es)) x = s + ws * (1 - ws) * (us + es) ^ 2 / x ^ 2 := by
  subst ews
  have hder : HasDerivAt (fun x ↦ s * x - us - gs * exp ((us + es) / x) / (1 + gs * exp ((us + es) / x)) * (us + es)) _ x :=
    (((hasDerivAt_id' _).const_mul s).sub_const us).fun_sub (((((hasDerivAt_const _ (us + es)).fun_div (hasDerivAt_id' _) (by positivity)).exp.const_mul gs).fun_div ((((hasDerivAt_const _ (us + es)).fun_div (hasDerivAt_id' _) (by positivity)).exp.const_mul gs).const_add 1) (by positivity)).mul_const (us + es))
  rw [hder.deriv]
  field_simp
  ring

end StationaryFermiLevelOfAnUncompensated
